import Mathlib

/-!
# Precessional voltage switching of a macrospin: energy and equator-crossing identities

An undamped macrospin has unit magnetization (x, y, z), with z along the film normal. A constant field H > 0 points along +x. The energy density is E = −μ₀Mₛ(H x + ½ H_k z²), where H_k is the net perpendicular anisotropy field and Mₛ the saturation magnetization. Before a voltage pulse H_k = H_k0 > H, and the spin rests in equilibrium at x = H/H_k0, y = 0. During the pulse H_k = H_p. The equator is z = 0.

The symbols are the magnetization components x and y, the field ratio k = H/H_k0, and p = H_p/(2H). Those that occur in a theorem are assumed positive there, so p stands for a pulse with H_p > 0. The component z is eliminated through z² = 1 − x² − y².
-/

open Real

namespace PrecessionalVoltageSwitchingOfAMacrospin

/-- For positive x and y, the energy density before the pulse, in units of μ₀MₛH_k0, equals ½[(x − k)² + y²] − ½(1 + k²). -/
theorem initial_energy_complete_square (x y k : ℝ) (hx : 0 < x) (hy : 0 < y) (hk : 0 < k) :
    (-k) * x - (1 - x ^ 2 - y ^ 2) / 2 = ((x - k) ^ 2 + y ^ 2) / 2 - (1 + k ^ 2) / 2 := by
  ring

/-- For positive x and y, the energy density during the pulse minus its value at the starting point (k, 0), in units of μ₀MₛH, equals p[(x − c)² + y² − (k − c)²] with c = 1/(2p). -/
theorem pulse_energy_difference_eq_circle_form (x y p k : ℝ) (hx : 0 < x) (hy : 0 < y) (hp : 0 < p) (hk : 0 < k) :
    (-x) - p * (1 - x ^ 2 - y ^ 2) + k + p * (1 - k ^ 2) = p * ((x - 1 / (2 * p)) ^ 2 + y ^ 2 - (k - 1 / (2 * p)) ^ 2) := by
  field_simp
  ring

/-- On the line y = 0, the expression −x − p(1 − x²) for the energy density during the pulse, in units of μ₀MₛH, has the same value at x = 1/p − k as at the starting point x = k. -/
theorem pulse_energy_eq_at_opposite_axis_points (p k : ℝ) (hp : 0 < p) (hk : 0 < k) :
    (-(1 / p - k)) - p * (1 - (1 / p - k) ^ 2) = (-k) - p * (1 - k ^ 2) := by
  field_simp
  ring

/-- The expression 1 − 2kp − p²(1 − k²), which must be positive for the spin to cross the equator, equals the product [1 − (1 + k)p][1 + (1 − k)p]. -/
theorem crossing_expression_factorization (p k : ℝ) (hp : 0 < p) (hk : 0 < k) :
    1 - 2 * k * p - p ^ 2 * (1 - k ^ 2) = (1 - (1 + k) * p) * (1 + (1 - k) * p) := by
  ring

/-- For x = k + p(1 − k²), the value that energy conservation requires on the equator, 1 − x² equals (1 − k²)[1 − (1 + k)p][1 + (1 − k)p]. -/
theorem one_sub_sq_equator_x_factorization (p k : ℝ) (hp : 0 < p) (hk : 0 < k) :
    1 - (k + p * (1 - k ^ 2)) ^ 2 = (1 - k ^ 2) * (1 - (1 + k) * p) * (1 + (1 - k) * p) := by
  ring

end PrecessionalVoltageSwitchingOfAMacrospin
